import Mathlib

/-!
# Density deficit of a hydroxylated SiO₂ film

A hydroxylated silica film, SiO₂·(x/2)H₂O, has x OH groups per four-coordinated Si atom; all other oxygens bridge two Si. The amounts of SiO₂ and H₂O are no and nw (x = 2nw/no), their molar masses Mo and Mw. Vo is the hydroxyl-free molar volume, Vw the volume gained per mole of bridges converted into two OH groups. Additive volumes mean a volume Vo + x·Vw/2 per mole of Si; Vo + a·x + b·x³ is an example of a nonadditive law.

A SiO₄ tetrahedron has k OH corners; p1,…,p4 are the fractions with k = 1,…,4. The atomic masses of Si, O, H are wS, wO, wH. The fixed cell volumes of Si, bridging oxygen and a whole OH group are vS, vb, vH. In an extended model, each mole of OH pairs sharing a Si atom adds the volume Dl.
-/

open Real

namespace DensityDeficitOfAHydroxylatedSio

/-- With 2 + x/2 oxygen atoms and x hydrogen atoms per Si atom, the atomic fraction of hydrogen is 2x/(6 + 3x). -/
theorem hydrogen_atomic_fraction (x : ℝ) (hx : 0 < x) :
    x / (1 + (2 + x / 2) + x) = 2 * x / (6 + 3 * x) := by
  field_simp
  ring

/-- For the sample volume no·(Vo + a·x + b·x³) with x = 2nw/no, the partial molar volumes of oxide and water, weighted by their amounts, add up to the sample volume. -/
theorem euler_relation_for_cubic_volume_law (no nw Vo a b : ℝ) (hno : 0 < no) (hnw : 0 < nw) (hVo : 0 < Vo) (ha : 0 < a) (hb : 0 < b) :
    no * deriv (fun no ↦ no * (Vo + a * (2 * nw / no) + b * (2 * nw / no) ^ 3)) no + nw * deriv (fun nw ↦ no * (Vo + a * (2 * nw / no) + b * (2 * nw / no) ^ 3)) nw = no * (Vo + a * (2 * nw / no) + b * (2 * nw / no) ^ 3) := by
  have hder1 : HasDerivAt (fun no ↦ no * (Vo + a * (2 * nw / no) + b * (2 * nw / no) ^ 3)) _ no :=
    (hasDerivAt_id' _).fun_mul (((((hasDerivAt_const _ (2 * nw)).fun_div (hasDerivAt_id' _) (by positivity)).const_mul a).const_add Vo).fun_add ((((hasDerivAt_const _ (2 * nw)).fun_div (hasDerivAt_id' _) (by positivity)).fun_pow 3).const_mul b))
  have hder2 : HasDerivAt (fun nw ↦ no * (Vo + a * (2 * nw / no) + b * (2 * nw / no) ^ 3)) _ nw :=
    ((((((hasDerivAt_id' _).const_mul 2).div_const no).const_mul a).const_add Vo).fun_add (((((hasDerivAt_id' _).const_mul 2).div_const no).fun_pow 3).const_mul b)).const_mul no
  rw [hder1.deriv, hder2.deriv]
  field_simp
  ring

/-- For the volume Vo + a·x + b·x³ per mole of Si, the partial molar volume of water is twice the derivative of this volume with respect to x. -/
theorem water_partial_volume_eq_twice_slope_for_cubic_law (x no Vo a b : ℝ) (hx : 0 < x) (hno : 0 < no) (hVo : 0 < Vo) (ha : 0 < a) (hb : 0 < b) :
    deriv (fun nw ↦ no * (Vo + a * (2 * nw / no) + b * (2 * nw / no) ^ 3)) (x * no / 2) = 2 * deriv (fun x ↦ Vo + a * x + b * x ^ 3) x := by
  have hder1 : HasDerivAt (fun nw ↦ no * (Vo + a * (2 * nw / no) + b * (2 * nw / no) ^ 3)) _ (x * no / 2) :=
    ((((((hasDerivAt_id' _).const_mul 2).div_const no).const_mul a).const_add Vo).fun_add (((((hasDerivAt_id' _).const_mul 2).div_const no).fun_pow 3).const_mul b)).const_mul no
  have hder2 : HasDerivAt (fun x ↦ Vo + a * x + b * x ^ 3) _ x :=
    (((hasDerivAt_id' _).const_mul a).const_add Vo).fun_add (((hasDerivAt_id' _).fun_pow 3).const_mul b)
  rw [hder1.deriv, hder2.deriv]
  field_simp

/-- One Si atom, halves of 4 − k bridging oxygens and k OH groups together have the mass of one SiO₂ unit plus k/2 water molecules. -/
theorem tetrahedron_mass_eq_oxide_plus_water (wS wO wH k : ℝ) (hwS : 0 < wS) (hwO : 0 < wO) (hwH : 0 < wH) :
    wS + (4 - k) * wO / 2 + k * (wO + wH) = wS + 2 * wO + k * (wO + 2 * wH) / 2 := by
  ring

/-- The cells of one Si atom, halves of 4 − k bridging oxygens and k OH groups have the total volume vS + 2vb plus k/2 times 2vH − vb. -/
theorem tetrahedron_volume_linear_in_hydroxyl_count (vS vb vH k : ℝ) (hvS : 0 < vS) (hvb : 0 < vb) (hvH : 0 < vH) :
    vS + (4 - k) * vb / 2 + k * vH = vS + 2 * vb + k * (2 * vH - vb) / 2 := by
  ring

/-- With fixed cell volumes, the volume averaged over the five types of tetrahedra is vS + 2vb plus (2vH − vb)/2 times the mean OH count p1 + 2p2 + 3p3 + 4p4. -/
theorem mean_tetrahedron_volume_from_mean_hydroxyl_count (vS vb vH p1 p2 p3 p4 : ℝ) (hvS : 0 < vS) (hvb : 0 < vb) (hvH : 0 < vH) (hp1 : 0 < p1)
    (hp2 : 0 < p2) (hp3 : 0 < p3) (hp4 : 0 < p4) :
    (1 - p1 - p2 - p3 - p4) * (vS + 2 * vb) + p1 * (vS + 3 * vb / 2 + vH) + p2 * (vS + vb + 2 * vH) + p3 * (vS + vb / 2 + 3 * vH) + p4 * (vS + 4 * vH) = vS + 2 * vb + (p1 + 2 * p2 + 3 * p3 + 4 * p4) * (2 * vH - vb) / 2 := by
  ring

/-- The density (Mo + x·Mw/2)/(Vo + x·Vw/2) has the fractional deficit x(Vw − Mw·Vo/Mo)/(2Vo + x·Vw) relative to the hydroxyl-free density Mo/Vo. -/
theorem density_deficit_for_additive_volumes (x Mo Mw Vo Vw : ℝ) (hx : 0 < x) (hMo : 0 < Mo) (hMw : 0 < Mw) (hVo : 0 < Vo)
    (hVw : 0 < Vw) :
    1 - (Mo + x * Mw / 2) / (Vo + x * Vw / 2) / (Mo / Vo) = x * (Vw - Mw * Vo / Mo) / (2 * Vo + x * Vw) := by
  field_simp
  ring

/-- For additive volumes, the derivative of the fractional density deficit with respect to x at x = 0 is (Vw − Mw·Vo/Mo)/(2Vo). -/
theorem initial_slope_of_density_deficit (Mo Mw Vo Vw : ℝ) (hMo : 0 < Mo) (hMw : 0 < Mw) (hVo : 0 < Vo) (hVw : 0 < Vw)
    (hne : Vo + 0 * Vw / 2 ≠ 0) :
    deriv (fun x ↦ 1 - (Mo + x * Mw / 2) / (Vo + x * Vw / 2) / (Mo / Vo)) 0 = (Vw - Mw * Vo / Mo) / (2 * Vo) := by
  have hder : HasDerivAt (fun x ↦ 1 - (Mo + x * Mw / 2) / (Vo + x * Vw / 2) / (Mo / Vo)) _ 0 :=
    ((((((hasDerivAt_id' _).mul_const Mw).div_const 2).const_add Mo).fun_div ((((hasDerivAt_id' _).mul_const Vw).div_const 2).const_add Vo) (by positivity)).div_const (Mo / Vo)).const_sub 1
  rw [hder.deriv]
  field_simp
  ring

/-- When the volume per mole of Si falls from Vo + x·Vw/2 to the hydroxyl-free value Vo, it shrinks by the fraction x·Vw/(2Vo + x·Vw). -/
theorem fractional_shrinkage_on_removing_water (x Vo Vw : ℝ) (hx : 0 < x) (hVo : 0 < Vo) (hVw : 0 < Vw) :
    1 - Vo / (Vo + x * Vw / 2) = x * Vw / (2 * Vo + x * Vw) := by
  field_simp
  ring

/-- If a fraction x/2 of the tetrahedra carries two OH groups and has molar volume Vo + Vw + Dl, and the rest has Vo, the mean molar volume has the additive form with Vw + Dl in place of Vw. -/
theorem paired_hydroxyls_give_additive_volume (x Vo Vw Dl : ℝ) (hx : 0 < x) (hVo : 0 < Vo) (hVw : 0 < Vw) (hDl : 0 < Dl) :
    (1 - x / 2) * Vo + x / 2 * (Vo + Vw + Dl) = Vo + x * (Vw + Dl) / 2 := by
  ring

/-- For the volume Vo + x·Vw/2 + 3Dl·x²/8 per mole of Si, which belongs to randomly placed OH groups, the partial molar volume of water is Vw + 3x·Dl/2. -/
theorem water_partial_volume_for_random_hydroxyls (x no Vo Vw Dl : ℝ) (hx : 0 < x) (hno : 0 < no) (hVo : 0 < Vo) (hVw : 0 < Vw)
    (hDl : 0 < Dl) :
    deriv (fun nw ↦ no * (Vo + nw / no * Vw + 3 * Dl * (2 * nw / no) ^ 2 / 8)) (x * no / 2) = Vw + 3 * x * Dl / 2 := by
  have hder : HasDerivAt (fun nw ↦ no * (Vo + nw / no * Vw + 3 * Dl * (2 * nw / no) ^ 2 / 8)) _ (x * no / 2) :=
    (((((hasDerivAt_id' _).div_const no).mul_const Vw).const_add Vo).fun_add ((((((hasDerivAt_id' _).const_mul 2).div_const no).fun_pow 2).const_mul (3 * Dl)).div_const 8)).const_mul no
  rw [hder.deriv]
  field_simp
  ring

/-- For randomly placed OH groups, the partial molar volume of the oxide, Vo − 3x²·Dl/8, plus x/2 times that of water, Vw + 3x·Dl/2, equals the volume per mole of Si, Vo + x·Vw/2 + 3Dl·x²/8. -/
theorem partial_volumes_sum_for_random_hydroxyls (x Vo Vw Dl : ℝ) (hx : 0 < x) (hVo : 0 < Vo) (hVw : 0 < Vw) (hDl : 0 < Dl) :
    Vo - 3 * x ^ 2 * Dl / 8 + x / 2 * (Vw + 3 * x * Dl / 2) = Vo + x * Vw / 2 + 3 * Dl * x ^ 2 / 8 := by
  ring

end DensityDeficitOfAHydroxylatedSio
